import Mathlib

/-!
# Rigid and stiff bonds in a model water molecule: moment of inertia, mass ratios and Fixman force

A classical water model has two hydrogens, each of mass m1, bound at fixed length ell to an oxygen of mass m0, with flexible bond angle th. The mass ratios are rhs = m0/(m0 + 2·m1) and las = m1/(m1 + m0); the latter is also written lam. The centre of mass is the origin, the molecule lies in the xz plane, and z is the bisector. The positions are taken as given: the hydrogens have z = rhs·ell·cos(th/2), the oxygen z = −(1 − rhs)·ell·cos(th/2). Ixs is the moment of inertia about the x axis.

Rigid bonds and infinitely stiff springs give different thermal angle distributions. Adding the Fixman potential to the rigid model turns its distribution into the stiff one. This potential is taken as given, (tau/2)·ln(1 − lam²·cos²(th)), where tau is the thermal energy kT. Its derivative is with respect to th.
-/

open Real

namespace RigidAndStiffBondsInA

/-- Summing mass times squared z coordinate over the two hydrogens and the oxygen gives the moment of inertia Ixs = 2·m1·ell²·rhs·cos²(th/2). -/
theorem moment_of_inertia_about_x_axis (m1 m0 ell th rhs Ixs : ℝ) (hm1 : 0 < m1) (hm0 : 0 < m0) (hell : 0 < ell) (hth : 0 < th)
    (erhs : rhs = m0 / (m0 + 2 * m1))
    (eIxs : Ixs = 2 * m1 * ell ^ 2 * rhs * (cos (th / 2)) ^ 2) :
    2 * m1 * (rhs * ell * cos (th / 2)) ^ 2 + m0 * ((1 - rhs) * ell * cos (th / 2)) ^ 2 = Ixs := by
  subst eIxs erhs
  field_simp
  ring

/-- The oxygen's fraction rhs of the molecular mass and the hydrogen's fraction las of the mass of an OH pair satisfy (1 − rhs)/(1 + rhs) = las. -/
theorem mass_ratio_from_oxygen_mass_fraction (m1 m0 las rhs : ℝ) (hm1 : 0 < m1) (hm0 : 0 < m0) (elas : las = m1 / (m1 + m0))
    (erhs : rhs = m0 / (m0 + 2 * m1)) :
    (1 - rhs) / (1 + rhs) = las := by
  subst erhs elas
  field_simp
  ring

/-- Minus the derivative of the Fixman potential with respect to the bond angle equals −tau·lam²·sin(th)·cos(th)/(1 − lam²·cos²(th)), wherever the denominator is nonzero. -/
theorem generalised_force_of_fixman_potential (tau th lam : ℝ) (htau : 0 < tau) (hth : 0 < th) (hlam : 0 < lam)
    (hne : 1 - lam ^ 2 * (cos th) ^ 2 ≠ 0) :
    -deriv (fun th ↦ tau / 2 * log (1 - lam ^ 2 * (cos th) ^ 2)) th = (-tau) * lam ^ 2 * sin th * cos th / (1 - lam ^ 2 * (cos th) ^ 2) := by
  have hder : HasDerivAt (fun th ↦ tau / 2 * log (1 - lam ^ 2 * (cos th) ^ 2)) _ th :=
    (((((hasDerivAt_id' _).cos.fun_pow 2).const_mul (lam ^ 2)).const_sub 1).log hne).const_mul (tau / 2)
  rw [hder.deriv]
  ring

end RigidAndStiffBondsInA
